import Mathlib

/-!
# Second-order energy error of a Yukawa–Coulomb correlation factor for two electrons in a periodic cell

Two singlet electrons with zero total momentum occupy a periodic cubic cell of side L (atomic units). The basis holds plane waves with wave vectors 2πn/L for integer vectors n with n² ≤ N. Higher waves are supplied by half the Yukawa–Coulomb correlation factor −(2/g²)(1−exp(−gr))/r, with electron separation r and inverse range g.

Two premises are used. At wave number q, 1/r and exp(−gr)/r have Fourier transforms 4π/q² and 4π/(q²+g²). The remaining error in the second-order energy is the sum of (y/(s+y))²/(4π⁴s³) over all n with n² > N.

Here s = n², y = (gL/(2π))², and y/(s+y) is the fraction of a wave's optimal first-order coefficient that the factor misses. Changing g or L multiplies y by lam. The variables q, g, s, y and lam are treated as positive reals.
-/

open Real

namespace SecondOrderEnergyErrorOfA

/-- The Coulomb transform 4π/q² minus the Yukawa transform 4π/(q²+g²), multiplied by −2/g², equals −8π/(q²(q²+g²)). -/
theorem yukawa_coulomb_transform_as_single_fraction (q g : ℝ) (hq : 0 < q) (hg : 0 < g) :
    (-(2 / g ^ 2)) * (4 * π / q ^ 2 - 4 * π / (q ^ 2 + g ^ 2)) = (-8) * π / (q ^ 2 * (q ^ 2 + g ^ 2)) := by
  field_simp
  ring

/-- Replacing y by lam·y multiplies the squared missed fraction (y/(s+y))², which weights the error term at s, by lam²·((s+y)/(s+lam·y))². -/
theorem error_term_ratio_under_rescaling (s y lam : ℝ) (hs : 0 < s) (hy : 0 < y) (hlam : 0 < lam) :
    (lam * y / (s + lam * y)) ^ 2 / (y / (s + y)) ^ 2 = lam ^ 2 * ((s + y) / (s + lam * y)) ^ 2 := by
  field_simp

/-- The quotient (s+y)/(s+lam·y), whose square enters the multiplier of an error term under rescaling, has derivative (lam−1)·y/(s+lam·y)² with respect to s. -/
theorem rescaling_quotient_derivative_in_s (s y lam : ℝ) (hs : 0 < s) (hy : 0 < y) (hlam : 0 < lam) :
    deriv (fun s ↦ (s + y) / (s + lam * y)) s = (lam - 1) * y / (s + lam * y) ^ 2 := by
  have hder : HasDerivAt (fun s ↦ (s + y) / (s + lam * y)) _ s :=
    ((hasDerivAt_id' _).add_const y).fun_div ((hasDerivAt_id' _).add_const (lam * y)) (by positivity)
  rw [hder.deriv]
  ring

/-- At fixed s, the missed fraction y/(s+y) of the optimal coefficient has derivative s/(s+y)² with respect to y. -/
theorem missed_fraction_derivative_in_y (s y : ℝ) (hs : 0 < s) (hy : 0 < y) :
    deriv (fun y ↦ y / (s + y)) y = s / (s + y) ^ 2 := by
  have hder : HasDerivAt (fun y ↦ y / (s + y)) _ y :=
    (hasDerivAt_id' _).fun_div ((hasDerivAt_id' _).const_add s) (by positivity)
  rw [hder.deriv]
  ring

end SecondOrderEnergyErrorOfA
